import Mathlib

/-!
# Van der Waals fluid: critical point and liquid–vapour coexistence

A van der Waals fluid has pressure pdim = prep−an², where prep = n·kT/(1−bn), n is number density, kT thermal energy, and a, b are positive constants. Its critical values are n_c = 1/(3b), kT_c = 8a/(27b), p_c = a/(27b²). Reduced variables are r = n/n_c = 1+ph, th = T/T_c and w = 3/r−1 (free volume per molecule divided by b). Pr and Pw are pdim/p_c in terms of r and w; Kw is 1/(p_c·κ_T), with isothermal compressibility κ_T.

Below T_c, x = ph/√(1−th), and W0 is the leading order of the free energy density, without terms constant or linear in ph, divided by p_c·(1−th)².

Coexisting vapour and liquid have w = m·exp(±y); Gm is the product of their values of 1+w. Equal pressures give the reduced temperature thm and pressure Psm; Maxwell's equal-area rule gives m = mY.
-/

open Real

namespace VanDerWaalsFluidCriticalPoint

/-- At the critical temperature and density, the derivative of the repulsive pressure n·kT/(1−bn) with respect to n equals 2a/(3b), which is 2a·n_c. -/
theorem repulsive_pressure_slope_at_critical_point (a b : ℝ) (ha : 0 < a) (hb : 0 < b) (hne : 1 - b * (1 / (3 * b)) ≠ 0) :
    deriv (fun n ↦ n * (8 * a / (27 * b)) / (1 - b * n)) (1 / (3 * b)) = 2 * a / (3 * b) := by
  have hder : HasDerivAt (fun n ↦ n * (8 * a / (27 * b)) / (1 - b * n)) _ (1 / (3 * b)) :=
    ((hasDerivAt_id' _).mul_const (8 * a / (27 * b))).fun_div (((hasDerivAt_id' _).const_mul b).const_sub 1) (by positivity)
  rw [hder.deriv]
  field_simp
  ring

/-- The critical compression factor p_c/(n_c·kT_c) equals 3/8. -/
theorem critical_compression_factor_eq_three_eighths (a b : ℝ) (ha : 0 < a) (hb : 0 < b) :
    a / (27 * b ^ 2) / (1 / (3 * b) * (8 * a / (27 * b))) = 3 / 8 := by
  field_simp

/-- At density r·n_c and temperature th·T_c, the van der Waals pressure divided by p_c equals 8·th·r/(3−r) − 3r². -/
theorem reduced_equation_of_state (r th a b Pr : ℝ) (hr : 0 < r) (hth : 0 < th) (ha : 0 < a) (hb : 0 < b) (hne : 3 - r ≠ 0)
    (hne1 : 1 - b * (r / (3 * b)) ≠ 0) (ePr : Pr = 8 * th * r / (3 - r) - 3 * r ^ 2) :
    (r / (3 * b) * (th * 8 * a / (27 * b)) / (1 - b * (r / (3 * b))) - a * (r / (3 * b)) ^ 2) / (a / (27 * b ^ 2)) = Pr := by
  subst ePr
  field_simp
  ring

/-- At fixed temperature, the derivative of the reduced pressure with respect to the reduced density r is 6[4·th − r(3−r)²]/(3−r)². -/
theorem reduced_isotherm_slope (r th : ℝ) (hr : 0 < r) (hth : 0 < th) (hne : 3 - r ≠ 0) (hne1 : (3 - r) ^ 2 ≠ 0) :
    deriv (fun r ↦ 8 * th * r / (3 - r) - 3 * r ^ 2) r = 6 * (4 * th - r * (3 - r) ^ 2) / (3 - r) ^ 2 := by
  have hder : HasDerivAt (fun r ↦ 8 * th * r / (3 - r) - 3 * r ^ 2) _ r :=
    (((hasDerivAt_id' _).const_mul (8 * th)).fun_div ((hasDerivAt_id' _).const_sub 3) hne).fun_sub (((hasDerivAt_id' _).fun_pow 2).const_mul 3)
  rw [hder.deriv]
  field_simp
  ring

/-- For r = 1+ph above the critical density, the cubic r(3−r)² that appears in the slope of the isotherm equals 4 − 3·ph² + ph³. -/
theorem slope_cubic_expanded_about_critical_density (ph : ℝ) (hph : 0 < ph) :
    (1 + ph) * (3 - (1 + ph)) ^ 2 = 4 - 3 * ph ^ 2 + ph ^ 3 := by
  ring

/-- For positive x, the scaled Landau free energy W0 = −3x² + (3/8)x⁴ equals (3/8)(x²−4)² − 6. -/
theorem landau_free_energy_completed_square (x W0 : ℝ) (hx : 0 < x) (eW0 : W0 = (-3) * x ^ 2 + 3 * x ^ 4 / 8) :
    W0 = 3 * (x ^ 2 - 4) ^ 2 / 8 - 6 := by
  subst eW0
  ring

/-- Substituting r = 3/(1+w) in the reduced equation of state gives the reduced pressure 8·th/w − 27/(1+w)². -/
theorem reduced_pressure_in_free_volume (th w Pw : ℝ) (hth : 0 < th) (hw : 0 < w) (hne : 3 - 3 / (1 + w) ≠ 0)
    (ePw : Pw = 8 * th / w - 27 / (1 + w) ^ 2) :
    8 * th * (3 / (1 + w)) / (3 - 3 / (1 + w)) - 3 * (3 / (1 + w)) ^ 2 = Pw := by
  subst ePw
  grind

/-- With the temperature thm and pressure Psm given by equal pressures, the area expression of Maxwell's rule, 16·thm·y − 54m·sinh y/Gm − 2m·Psm·sinh y, equals 108m²/Gm² times y(1 + m·cosh y) − (m + cosh y)·sinh y. -/
theorem maxwell_area_expression_factorization (m y Gm Psm thm : ℝ) (hm : 0 < m) (hy : 0 < y) (eGm : Gm = 1 + 2 * m * cosh y + m ^ 2)
    (ePsm : Psm = 27 * (m ^ 2 - 1) / Gm ^ 2)
    (ethm : thm = 27 * m ^ 2 * (1 + m * cosh y) / (4 * Gm ^ 2)) :
    16 * thm * y - 54 * m * sinh y / Gm - 2 * m * Psm * sinh y = 108 * m ^ 2 * (y * (1 + m * cosh y) - (m + cosh y) * sinh y) / Gm ^ 2 := by
  subst ethm ePsm eGm
  field_simp
  ring

/-- For y > 0 and a nonzero denominator, mY = (sinh y·cosh y − y)/(y·cosh y − sinh y) satisfies the equal-area condition in the form y(1 + mY·cosh y) = (mY + cosh y)·sinh y. -/
theorem closed_form_solves_equal_area_condition (y mY : ℝ) (hy : 0 < y) (hne : y * cosh y - sinh y ≠ 0)
    (emY : mY = (sinh y * cosh y - y) / (y * cosh y - sinh y)) :
    y * (1 + mY * cosh y) = (mY + cosh y) * sinh y := by
  subst emY
  field_simp
  ring

/-- The reduced inverse compressibility Kw, which is −(1+w) times the derivative of the reduced pressure with respect to w at fixed temperature, equals (8(1+w)/w²)·[th − 1 + (w−2)²(4w+1)/(4(1+w)³)]. -/
theorem inverse_compressibility_in_free_volume (th w Kw : ℝ) (hth : 0 < th) (hw : 0 < w)
    (eKw : Kw = (-(1 + w)) * deriv (fun w ↦ 8 * th / w - 27 / (1 + w) ^ 2) w) :
    Kw = 8 * (1 + w) / w ^ 2 * (th - 1 + (w - 2) ^ 2 * (4 * w + 1) / (4 * (1 + w) ^ 3)) := by
  subst eKw
  have hder : HasDerivAt (fun w ↦ 8 * th / w - 27 / (1 + w) ^ 2) _ w :=
    ((hasDerivAt_const _ (8 * th)).fun_div (hasDerivAt_id' _) (by positivity)).fun_sub ((hasDerivAt_const _ 27).fun_div (((hasDerivAt_id' _).const_add 1).fun_pow 2) (by positivity))
  rw [hder.deriv]
  field_simp
  ring

/-- The internal pressure kT·∂pdim/∂(kT) − pdim, with the derivative taken at fixed density, equals an². -/
theorem internal_pressure_eq_a_mul_density_sq (a b kT n prep pdim : ℝ) (ha : 0 < a) (hb : 0 < b) (hkT : 0 < kT) (hn : 0 < n)
    (hne : 1 - b * n ≠ 0) (eprep : prep = n * kT / (1 - b * n))
    (epdim : pdim = prep - a * n ^ 2) :
    kT * deriv (fun kT ↦ n * kT / (1 - b * n) - a * n ^ 2) kT - pdim = a * n ^ 2 := by
  subst epdim eprep
  have hder : HasDerivAt (fun kT ↦ n * kT / (1 - b * n) - a * n ^ 2) _ kT :=
    (((hasDerivAt_id' _).const_mul n).div_const (1 - b * n)).sub_const (a * n ^ 2)
  rw [hder.deriv]
  ring

/-- At the critical point, the magnitude a·n_c of the attractive energy per molecule divided by the thermal energy kT_c equals 9/8. -/
theorem critical_attraction_to_thermal_energy_ratio (a b : ℝ) (ha : 0 < a) (hb : 0 < b) :
    a / (3 * b) / (8 * a / (27 * b)) = 9 / 8 := by
  field_simp
  ring

end VanDerWaalsFluidCriticalPoint
